import Mathlib

/-!
# Two steps toward the Nernst–Hartley diffusion coefficient of a salt

A fully dissociated salt diffuses in a neutral solvent at uniform temperature and pressure, with local electroneutrality and zero current. The cation has charge number zp, the anion −zm, and lp, lm are their molar ionic conductivities. By the Nernst–Einstein relations, the ionic diffusion coefficients D₊, D₋ are lp/zp², lm/zm² in units of RT/F². They combine into D₀ = (zp + zm)D₊D₋/(zp·D₊ + zm·D₋), which a thermodynamic factor multiplies in the Nernst–Hartley coefficient.

Further, cv is the salt concentration and Vm the salt's partial molar volume, taken constant, so θ = 1 − cv·Vm is the solvent's volume fraction. The molality is mv = cv/θ, in units where the solvent's mass per partial volume is 1. The mean activity coefficient γ is taken to follow ln γ = −g1·√mv with constant g1 > 0. The thermodynamic factors are f_c = d ln(γ·mv)/d ln cv and f_m = d ln(γ·mv)/d ln mv.
-/

open Real

namespace TwoStepsTowardTheNernstHartley

/-- With the Nernst–Einstein values lp/zp² and lm/zm² for the ionic diffusion coefficients, D₀ equals (zp + zm)/(zp·zm) · lp·lm/(zm·lp + zp·lm), in units of RT/F². -/
theorem salt_diffusion_coefficient_from_ionic_conductivities (zp zm lp lm : ℝ) (hzp : 0 < zp) (hzm : 0 < zm) (hlp : 0 < lp) (hlm : 0 < lm) :
    (zp + zm) * (lp / zp ^ 2) * (lm / zm ^ 2) / (zp * (lp / zp ^ 2) + zm * (lm / zm ^ 2)) = (zp + zm) / (zp * zm) * lp * lm / (zm * lp + zp * lm) := by
  field_simp

/-- For ln γ = −g1·√mv and constant Vm, the solvent's volume fraction 1 − cv·Vm times the concentration-based factor f_c equals 1 − g1·√mv/2, which is the molality-based factor f_m for this activity law. -/
theorem solvent_fraction_converts_thermodynamic_factor_for_sqrt_activity_law (g1 cv Vm mv : ℝ) (hg1 : 0 < g1) (hcv : 0 < cv) (hVm : 0 < Vm) (hne : 1 - cv * Vm ≠ 0)
    (emv : mv = cv / (1 - cv * Vm)) :
    (1 - cv * Vm) * cv * deriv (fun cv ↦ log (cv / (1 - cv * Vm)) - g1 * √(cv / (1 - cv * Vm))) cv = 1 - g1 * √mv / 2 := by
  subst emv
  have hder : HasDerivAt (fun cv ↦ log (cv / (1 - cv * Vm)) - g1 * √(cv / (1 - cv * Vm))) _ cv :=
    (((hasDerivAt_id' _).fun_div (((hasDerivAt_id' _).mul_const Vm).const_sub 1) hne).log (by positivity)).fun_sub ((((hasDerivAt_id' _).fun_div (((hasDerivAt_id' _).mul_const Vm).const_sub 1) hne).sqrt (by positivity)).const_mul g1)
  rw [hder.deriv]
  grind

end TwoStepsTowardTheNernstHartley
